import Mathlib

/-!
# Oxidant transport and GeO₂ interlayer growth beneath ZrO₂ on germanium

A ZrO₂ film grows on germanium in cycles, each with one oxidant exposure. Oxidant diffuses through the film with diffusivity D and forms a GeO₂ interlayer by a first-order reaction. The rate constant k is the reaction rate per area divided by the ZrO₂-side concentration in equilibrium with the oxidant at the germanium.

First, interlayer resistance is neglected and the film is empty of oxidant when a cycle starts and ends. H is the film thickness and z the depth below its top face. The profile is the oxidant concentration integrated over a cycle, divided by its value at z = 0.

Then interlayer resistance is included. w is the interlayer thickness and hx the film thickness at which it is reached. La = D·C/(N·v), with C the oxidant concentration at the top face during exposure, N the oxidant molecules consumed per interlayer volume, and v the film growth per exposure time. rho is D/(GeO₂ diffusivity × equilibrium GeO₂/ZrO₂ concentration ratio).
-/

open Real

namespace OxidantTransportAndGeoInterlayerGrowth

/-- For the linear profile 1 − (k z/D)/(1 + k H/D), the diffusive flux, −D times the slope at depth z, equals k times the profile's value at the lower face z = H. -/
theorem linear_profile_flux_eq_interface_consumption (D k H z : ℝ) (hD : 0 < D) (hk : 0 < k) (hH : 0 < H) (hz : 0 < z) :
    (-D) * deriv (fun z ↦ 1 - k * z / D / (1 + k * H / D)) z = k * (1 - k * H / D / (1 + k * H / D)) := by
  have hder : HasDerivAt (fun z ↦ 1 - k * z / D / (1 + k * H / D)) _ z :=
    ((((hasDerivAt_id' _).const_mul k).div_const D).div_const (1 + k * H / D)).const_sub 1
  rw [hder.deriv]
  field_simp
  ring

/-- The film thickness (D/k + rho La)(exp(w/La) − 1) − rho w, as a function of the interlayer thickness w, has the derivative (hx + D/k + rho w)/La, where hx is its value at w. -/
theorem deriv_film_thickness_wrt_interlayer_thickness (D k w rho La hx : ℝ) (hD : 0 < D) (hk : 0 < k) (hw : 0 < w) (hrho : 0 < rho)
    (hLa : 0 < La) (ehx : hx = (D / k + rho * La) * (exp (w / La) - 1) - rho * w) :
    deriv (fun w ↦ (D / k + rho * La) * (exp (w / La) - 1) - rho * w) w = (hx + D / k + rho * w) / La := by
  subst ehx
  have hder : HasDerivAt (fun w ↦ (D / k + rho * La) * (exp (w / La) - 1) - rho * w) _ w :=
    ((((hasDerivAt_id' _).div_const La).exp.sub_const 1).const_mul (D / k + rho * La)).fun_sub ((hasDerivAt_id' _).const_mul rho)
  rw [hder.deriv]
  field_simp
  ring

end OxidantTransportAndGeoInterlayerGrowth
